import Mathlib

/-!
# Potential constants and the Dunham coefficient Y₀₀ from spectroscopic constants

A diatomic molecule vibrates and rotates in a single well V = a₀ξ²(1 + p1·ξ + p2·ξ² + …), where ξ = (r − rₑ)/rₑ and rₑ is the equilibrium distance. Its levels are Σ Yₖₗ(v + ½)ᵏ[J(J+1)]ˡ. Bs is the rotational constant Bₑ, ws the harmonic quantum ωₑ, als the vibration–rotation constant αₑ = −Y₁₁, and wxs the anharmonicity constant ωₑxₑ = −Y₂₀; all four are energies.

The leading-order WKB expressions are taken as given:
Y₁₁ = 6Bs²(1 + p1)/ws,
Y₂₀ = (3Bs/2)(p2 − 5p1²/4),
Y₀₀ = (Bs/8)(3p2 − 7p1²/4).
The theorems are algebraic consequences of these.

In the last theorem, bs and qs are the parameters β and q of the modified Morse potential V = (a₀/β²)y²(1 + qy²), with y = 1 − exp(−βξ). Its expansion constants, also taken as given, are p1 = −bs and p2 = (7/12 + qs)bs².
-/

open Real

namespace PotentialConstantsAndTheDunhamCoefficient

/-- For positive Bₑ and ωₑ, if αₑ = −6Bₑ²(1 + p1)/ωₑ, then the cubic potential constant is p1 = −1 − αₑωₑ/(6Bₑ²). -/
theorem cubic_constant_from_vibration_rotation_constant (Bs ws p1 als : ℝ) (hBs : 0 < Bs) (hws : 0 < ws)
    (eals : als = (-6) * Bs ^ 2 * (1 + p1) / ws) :
    (-1) - als * ws / (6 * Bs ^ 2) = p1 := by
  subst eals
  field_simp
  ring

/-- For positive Bₑ, if ωₑxₑ = −(3Bₑ/2)(p2 − 5p1²/4), then the quartic potential constant is p2 = 5p1²/4 − 2ωₑxₑ/(3Bₑ). -/
theorem quartic_constant_from_anharmonicity_and_cubic_constant (Bs p1 p2 wxs : ℝ) (hBs : 0 < Bs) (ewxs : wxs = (-(3 * Bs / 2)) * (p2 - 5 * p1 ^ 2 / 4)) :
    5 * p1 ^ 2 / 4 - 2 * wxs / (3 * Bs) = p2 := by
  subst ewxs
  field_simp
  ring

/-- For positive Bₑ and ωₑ, with αₑ and ωₑxₑ given by their leading-order expressions, the expression (Bₑ/8)(3p2 − 7p1²/4) for Y₀₀ equals Bₑ/4 + αₑωₑ/(12Bₑ) + αₑ²ωₑ²/(144Bₑ³) − ωₑxₑ/4. -/
theorem y00_in_spectroscopic_constants (Bs ws p1 p2 als wxs : ℝ) (hBs : 0 < Bs) (hws : 0 < ws)
    (eals : als = (-6) * Bs ^ 2 * (1 + p1) / ws)
    (ewxs : wxs = (-(3 * Bs / 2)) * (p2 - 5 * p1 ^ 2 / 4)) :
    Bs / 4 + als * ws / (12 * Bs) + als ^ 2 * ws ^ 2 / (144 * Bs ^ 3) - wxs / 4 = Bs / 8 * (3 * p2 - 7 * p1 ^ 2 / 4) := by
  subst ewxs eals
  field_simp
  ring

/-- With the modified Morse values p1 = −β and p2 = (7/12 + q)β², for positive β and q, the leading-order expression (3p2 − 7p1²/4)/8 for Y₀₀/Bₑ equals 3qβ²/8. -/
theorem y00_over_rotational_constant_for_modified_morse (bs qs : ℝ) (hbs : 0 < bs) (hqs : 0 < qs) :
    (3 * (7 / 12 + qs) * bs ^ 2 - 7 * bs ^ 2 / 4) / 8 = 3 * qs * bs ^ 2 / 8 := by
  ring

end PotentialConstantsAndTheDunhamCoefficient
